import Mathlib

/-!
# Thermodynamic factor for aluminium diffusion in a regular-solution model of AlGaAs

Aluminium (A) and gallium (B) mix randomly on the group III sublattice of a model AlGaAs crystal. Their atom numbers are nA and nB, y = nA/(nA + nB) is the aluminium fraction, and th = kB·T is the thermal energy. The regular-solution free energy is

G = nA·gA + nB·gB + w·nA·nB/(nA + nB) + th·[nA·ln y + nB·ln(1 − y)].

Here gA and gB are composition-independent free energies per atom of the pure components, and w is the constant interaction energy per site, taken positive. The aluminium chemical potential is μ = ∂G/∂nA at fixed nB.

With z neighbours per site and pair energies εAA, εAB, εBB, set a = z·εAA/2, b = z·εBB/2 and w = z·εAB − a − b. EAl is the mean energy of one aluminium atom's bonds to these neighbours, and eSite is the mean pair energy per site.
-/

open Real

namespace ThermodynamicFactorForAluminiumDiffusionIn

/-- The derivative of the regular-solution free energy with respect to nA at fixed nB is gA + th·ln(nA/(nA + nB)) + w·(nB/(nA + nB))². -/
theorem aluminium_chemical_potential (nA nB w th gA gB : ℝ) (hnA : 0 < nA) (hnB : 0 < nB) (hw : 0 < w) (hth : 0 < th) :
    deriv (fun nA ↦ nA * gA + nB * gB + w * nA * nB / (nA + nB) + th * (nA * log (nA / (nA + nB)) + nB * log (nB / (nA + nB)))) nA = gA + th * log (nA / (nA + nB)) + w * (nB / (nA + nB)) ^ 2 := by
  have hder : HasDerivAt (fun nA ↦ nA * gA + nB * gB + w * nA * nB / (nA + nB) + th * (nA * log (nA / (nA + nB)) + nB * log (nB / (nA + nB)))) _ nA :=
    ((((hasDerivAt_id' _).mul_const gA).add_const (nB * gB)).fun_add ((((hasDerivAt_id' _).const_mul w).mul_const nB).fun_div ((hasDerivAt_id' _).add_const nB) (by positivity))).fun_add ((((hasDerivAt_id' _).fun_mul (((hasDerivAt_id' _).fun_div ((hasDerivAt_id' _).add_const nB) (by positivity)).log (by positivity))).fun_add ((((hasDerivAt_const _ nB).fun_div ((hasDerivAt_id' _).add_const nB) (by positivity)).log (by positivity)).const_mul nB)).const_mul th)
  rw [hder.deriv]
  field_simp
  ring

/-- For the composition-dependent part th·ln y + w·(1 − y)² of the aluminium chemical potential, y/th times its derivative with respect to y equals the thermodynamic factor 1 − 2w·y·(1 − y)/th. -/
theorem thermodynamic_factor_from_chemical_potential (w th y : ℝ) (hw : 0 < w) (hth : 0 < th) (hy : 0 < y) :
    y * deriv (fun y ↦ th * log y + w * (1 - y) ^ 2) y / th = 1 - 2 * w * y * (1 - y) / th := by
  have hder : HasDerivAt (fun y ↦ th * log y + w * (1 - y) ^ 2) _ y :=
    (((hasDerivAt_id' _).log (by positivity)).const_mul th).fun_add ((((hasDerivAt_id' _).const_sub 1).fun_pow 2).const_mul w)
  rw [hder.deriv]
  field_simp
  ring

/-- With the random-mixing expressions for both energies, the mean bond energy of an aluminium atom minus the mean pair energy per site equals a + w·(1 − y)². -/
theorem aluminium_bond_energy_minus_pair_energy_per_site (w a b y EAl eSite : ℝ) (hw : 0 < w) (hy : 0 < y)
    (eEAl : EAl = 2 * a * y + (a + b + w) * (1 - y))
    (eeSite : eSite = a * y ^ 2 + (a + b + w) * y * (1 - y) + b * (1 - y) ^ 2) :
    EAl - eSite = a + w * (1 - y) ^ 2 := by
  subst eeSite eEAl
  ring

end ThermodynamicFactorForAluminiumDiffusionIn
